import Mathlib

/-!
# Oxide growth rates in an etched window and the surrounding field

A flat silicon wafer carries a thermal oxide of thickness xf. A window is etched through it down to the silicon, and the wafer is oxidised again in steam for a time t. Then wt is the oxide thickness in the window and Xt that in the field, the area outside the window.

Growth is one-dimensional. Oxidant crosses the oxide in a quasi-steady state and reacts at the silicon interface by a first-order, irreversible reaction. The constants A and B are the same in both regions: A = 2D(1/k + 1/h) and B = 2DC/N, where D is the oxidant diffusivity in the oxide, k the reaction rate constant, h the gas-side transfer coefficient, C the oxidant concentration in the oxide in equilibrium with the gas, and N the number of oxidant molecules consumed per unit volume of oxide formed.
-/

open Real

namespace OxideGrowthRatesInAnEtched

/-- The window oxide thickness, given as a function of time by −A/2 + √(A²/4 + B·t), grows at the rate B/(A + 2·wt) at every time t > 0. -/
theorem window_oxide_growth_rate (t A B wt : ℝ) (ht : 0 < t) (hA : 0 < A) (hB : 0 < B) (hne : A + 2 * wt ≠ 0)
    (ewt : wt = (-A) / 2 + √(A ^ 2 / 4 + B * t)) :
    deriv (fun t ↦ (-A) / 2 + √(A ^ 2 / 4 + B * t)) t = B / (A + 2 * wt) := by
  subst ewt
  have hder : HasDerivAt (fun t ↦ (-A) / 2 + √(A ^ 2 / 4 + B * t)) _ t :=
    ((((hasDerivAt_id' _).const_mul B).const_add (A ^ 2 / 4)).sqrt (by positivity)).const_add ((-A) / 2)
  rw [hder.deriv]
  ring

/-- The field oxide thickness, given as a function of time by −A/2 + √((xf + A/2)² + B·t), grows at the rate B/(A + 2·Xt) at every time t > 0. -/
theorem field_oxide_growth_rate (t A B xf Xt : ℝ) (ht : 0 < t) (hA : 0 < A) (hB : 0 < B) (hxf : 0 < xf)
    (hne : A + 2 * Xt ≠ 0) (eXt : Xt = (-A) / 2 + √((xf + A / 2) ^ 2 + B * t)) :
    deriv (fun t ↦ (-A) / 2 + √((xf + A / 2) ^ 2 + B * t)) t = B / (A + 2 * Xt) := by
  subst eXt
  have hder : HasDerivAt (fun t ↦ (-A) / 2 + √((xf + A / 2) ^ 2 + B * t)) _ t :=
    ((((hasDerivAt_id' _).const_mul B).const_add ((xf + A / 2) ^ 2)).sqrt (by positivity)).const_add ((-A) / 2)
  rw [hder.deriv]
  ring

end OxideGrowthRatesInAnEtched
